import Mathlib

/-!
# Phonon exchange and Landau parameters in a Fermi liquid

Electrons in a metal interact with each other and exchange dispersionless phonons of energy Om. At zero temperature and for a wide band, one-phonon exchange with electrons filled up to a given level contributes the self-energy (Om/2) ln[(Om − x)/(Om + x)] per unit of dimensionless coupling, where x is the electron energy measured from that level.

For one angular channel l, charge or spin, al is the Landau parameter due to the electron–electron interaction alone, and As is the Landau parameter with phonons included. The phonon coupling has the Legendre moment ll in this channel and the moment ls for l = 0; phonons raise the quasiparticle mass by the factor 1 + ls. The relation 1 + As = (1 + ls)/(1/(1 + al) + ls − ll) is a premise, and al, ls and ll are taken as positive.
-/

open Real

namespace PhononExchangeAndLandauParametersIn

/-- The phonon self-energy per unit coupling, as a function of the electron energy x, has slope −1 at the filling level x = 0. -/
theorem phonon_self_energy_slope_at_filling_level (Om : ℝ) (hOm : 0 < Om) (hne : Om + 0 ≠ 0) :
    deriv (fun x ↦ Om / 2 * log ((Om - x) / (Om + x))) 0 = -1 := by
  have hder : HasDerivAt (fun x ↦ Om / 2 * log ((Om - x) / (Om + x))) _ 0 :=
    ((((hasDerivAt_id' _).const_sub Om).fun_div ((hasDerivAt_id' _).const_add Om) (by positivity)).log (by positivity)).const_mul (Om / 2)
  rw [hder.deriv]
  grind

/-- The Landau amplitude As/(1 + As) with phonons, multiplied by the mass factor 1 + ls, equals the purely electronic amplitude al/(1 + al) plus the phonon moment ll of the same channel. -/
theorem scaled_landau_amplitude_eq_electronic_amplitude_add_phonon_moment (al ls ll As : ℝ) (hal : 0 < al) (hls : 0 < ls) (hll : 0 < ll)
    (hne : 1 / (1 + al) + ls - ll ≠ 0) (hne1 : 1 + As ≠ 0)
    (eAs : As = (1 + ls) / (1 / (1 + al) + ls - ll) - 1) :
    (1 + ls) * As / (1 + As) = al / (1 + al) + ll := by
  subst eAs
  grind

end PhononExchangeAndLandauParametersIn
